import Mathlib

/-!
# Steady-state flux and populations in a three-level model of tin displacing copper

Tin displaces copper through a ligand L: Sn²⁺ + 2Cu + 2pL → Sn + 2CuLₚ⁺. An isolated metal piece holds 0, 1 or 2 extra electrons (its level) and makes Markov jumps at fixed bath activities: copper dissolves in steps 1 (0→1) and 2 (1→2), tin deposits in step 3 (2→0). The positive forward rates are u1, u2, u3, the backward rates w1, w2, w3. The steady-state level probabilities are taken as N0/Dn, N1/Dn, N2/Dn, with Dn = N0+N1+N2. Jgen is the net number of tin atoms deposited per unit time.

In the symmetric case u1 = u2 = w·x, w1 = w2 = w and u3 = w3 = r·w. Here x = (a/a*)ᵖ, with a the free-ligand activity and a* its threshold (equilibrium) value; dsym = 1+x+x²+3r(1+x), and jsym is the tin flux divided by r·w.
-/

open Real

namespace SteadyStateFluxAndPopulationsIn

/-- With the steady-state probabilities, the net flux of the first copper step (0→1) equals Jgen = (u1·u2·u3 − w1·w2·w3)/Dn. -/
theorem first_copper_step_flux_eq_cycle_flux (u1 u2 u3 w1 w2 w3 N0 N1 N2 Dn Jgen : ℝ) (hu1 : 0 < u1) (hu2 : 0 < u2) (hu3 : 0 < u3)
    (hw1 : 0 < w1) (hw2 : 0 < w2) (hw3 : 0 < w3) (eN0 : N0 = u2 * u3 + w1 * u3 + w1 * w2)
    (eN1 : N1 = u3 * u1 + w2 * u1 + w2 * w3) (eN2 : N2 = u1 * u2 + w3 * u2 + w3 * w1)
    (eDn : Dn = N0 + N1 + N2) (eJgen : Jgen = (u1 * u2 * u3 - w1 * w2 * w3) / Dn) :
    (u1 * N0 - w1 * N1) / Dn = Jgen := by
  subst eJgen eDn eN2 eN1 eN0
  ring

/-- With the steady-state probabilities, the net flux of the second copper step (1→2) equals the same Jgen. -/
theorem second_copper_step_flux_eq_cycle_flux (u1 u2 u3 w1 w2 w3 N0 N1 N2 Dn Jgen : ℝ) (hu1 : 0 < u1) (hu2 : 0 < u2) (hu3 : 0 < u3)
    (hw1 : 0 < w1) (hw2 : 0 < w2) (hw3 : 0 < w3) (eN0 : N0 = u2 * u3 + w1 * u3 + w1 * w2)
    (eN1 : N1 = u3 * u1 + w2 * u1 + w2 * w3) (eN2 : N2 = u1 * u2 + w3 * u2 + w3 * w1)
    (eDn : Dn = N0 + N1 + N2) (eJgen : Jgen = (u1 * u2 * u3 - w1 * w2 * w3) / Dn) :
    (u2 * N1 - w2 * N2) / Dn = Jgen := by
  subst eJgen eDn eN2 eN1 eN0
  ring

/-- With the steady-state probabilities, the net flux of the tin step (2→0) equals the same Jgen. -/
theorem tin_step_flux_eq_cycle_flux (u1 u2 u3 w1 w2 w3 N0 N1 N2 Dn Jgen : ℝ) (hu1 : 0 < u1) (hu2 : 0 < u2) (hu3 : 0 < u3)
    (hw1 : 0 < w1) (hw2 : 0 < w2) (hw3 : 0 < w3) (eN0 : N0 = u2 * u3 + w1 * u3 + w1 * w2)
    (eN1 : N1 = u3 * u1 + w2 * u1 + w2 * w3) (eN2 : N2 = u1 * u2 + w3 * u2 + w3 * w1)
    (eDn : Dn = N0 + N1 + N2) (eJgen : Jgen = (u1 * u2 * u3 - w1 * w2 * w3) / Dn) :
    (u3 * N2 - w3 * N0) / Dn = Jgen := by
  subst eJgen eDn eN2 eN1 eN0
  ring

/-- With the symmetric rates, the probability N0/Dn of level 0 equals (1 + r(1 + x))/dsym. -/
theorem symmetric_probability_level_zero (x r w dsym : ℝ) (hx : 0 < x) (hr : 0 < r) (hw : 0 < w)
    (edsym : dsym = 1 + x + x ^ 2 + 3 * r * (1 + x)) :
    (w * x * (r * w) + w * (r * w) + w * w) / (w * x * (r * w) + w * (r * w) + w * w + (r * w * (w * x) + w * (w * x) + w * (r * w)) + (w * x * (w * x) + r * w * (w * x) + r * w * w)) = (1 + r * (1 + x)) / dsym := by
  subst edsym
  field_simp
  ring

/-- With the symmetric rates, the probability N1/Dn of level 1 equals (x + r(1 + x))/dsym. -/
theorem symmetric_probability_level_one (x r w dsym : ℝ) (hx : 0 < x) (hr : 0 < r) (hw : 0 < w)
    (edsym : dsym = 1 + x + x ^ 2 + 3 * r * (1 + x)) :
    (r * w * (w * x) + w * (w * x) + w * (r * w)) / (w * x * (r * w) + w * (r * w) + w * w + (r * w * (w * x) + w * (w * x) + w * (r * w)) + (w * x * (w * x) + r * w * (w * x) + r * w * w)) = (x + r * (1 + x)) / dsym := by
  subst edsym
  field_simp
  ring

/-- With the symmetric rates, the probability N2/Dn of level 2 equals (x² + r(1 + x))/dsym. -/
theorem symmetric_probability_level_two (x r w dsym : ℝ) (hx : 0 < x) (hr : 0 < r) (hw : 0 < w)
    (edsym : dsym = 1 + x + x ^ 2 + 3 * r * (1 + x)) :
    (w * x * (w * x) + r * w * (w * x) + r * w * w) / (w * x * (r * w) + w * (r * w) + w * w + (r * w * (w * x) + w * (w * x) + w * (r * w)) + (w * x * (w * x) + r * w * (w * x) + r * w * w)) = (x ^ 2 + r * (1 + x)) / dsym := by
  subst edsym
  field_simp
  ring

/-- With the symmetric rates, the net tin flux (u1·u2·u3 − w1·w2·w3)/Dn equals r·w·jsym, where jsym = (x² − 1)/dsym. -/
theorem symmetric_tin_flux (x r w dsym jsym : ℝ) (hx : 0 < x) (hr : 0 < r) (hw : 0 < w)
    (edsym : dsym = 1 + x + x ^ 2 + 3 * r * (1 + x)) (ejsym : jsym = (x ^ 2 - 1) / dsym) :
    (w * x * (w * x) * (r * w) - w * w * (r * w)) / (w * x * (r * w) + w * (r * w) + w * w + (r * w * (w * x) + w * (w * x) + w * (r * w)) + (w * x * (w * x) + r * w * (w * x) + r * w * w)) = r * w * jsym := by
  subst ejsym edsym
  field_simp
  ring

/-- At x = 0, that is, with no free ligand, the expression (x² − 1)/dsym for the tin flux divided by r·w takes the value −1/(1 + 3r). -/
theorem symmetric_scaled_flux_at_zero_ligand (r : ℝ) (hr : 0 < r) (hne : 1 + 0 + 0 ^ 2 + 3 * r * (1 + 0) ≠ 0) :
    (0 ^ 2 - 1) / (1 + 0 + 0 ^ 2 + 3 * r * (1 + 0)) = (-1) / (1 + 3 * r) := by
  ring

/-- At the threshold x = 1, the symmetric-case probability of level 0, (1 + r(1 + x))/dsym, equals 1/3 for every positive r. -/
theorem symmetric_probability_at_threshold_eq_one_third (r : ℝ) (hr : 0 < r) :
    (1 + r * (1 + 1)) / (1 + 1 + 1 ^ 2 + 3 * r * (1 + 1)) = 1 / 3 := by
  field_simp
  ring

end SteadyStateFluxAndPopulationsIn
